import Mathlib

/-!
# Spin commutator and spin length in the Holstein–Primakoff representation

A spin of length s, in units of ħ, is represented by one boson with [b, b†] = 1 and number n = b†b. With S± = Sx ± iSy, the Holstein–Primakoff representation is S⁺ = √(2s − n) b, S⁻ = b† √(2s − n) and Sz = s − n, acting on the number states |n⟩ with 0 ≤ n ≤ 2s. On |n⟩ the product S⁺S⁻ has the eigenvalue (n + 1)(2s − n), and S⁻S⁺ has the eigenvalue n(2s − n + 1). The squared spin is S² = Sz² + (S⁺S⁻ + S⁻S⁺)/2. The theorems take these eigenvalues as given and are algebraic identities between them, with the spin length s and the boson number n treated as positive real numbers.
-/

open Real

namespace SpinCommutatorAndSpinLengthIn

/-- The eigenvalue (n + 1)(2s − n) of S⁺S⁻ minus the eigenvalue n(2s − n + 1) of S⁻S⁺ equals 2(s − n), twice the eigenvalue of Sz. -/
theorem ladder_products_difference_eq_two_sz (s n : ℝ) (hs : 0 < s) (hn : 0 < n) :
    (n + 1) * (2 * s - n) - n * (2 * s - n + 1) = 2 * (s - n) := by
  ring

/-- Half the sum of the eigenvalues of S⁺S⁻ and S⁻S⁺ equals s + 2sn − n². -/
theorem ladder_products_half_sum (s n : ℝ) (hs : 0 < s) (hn : 0 < n) :
    ((n + 1) * (2 * s - n) + n * (2 * s - n + 1)) / 2 = s + 2 * s * n - n ^ 2 := by
  ring

/-- The eigenvalue (s − n)² of Sz² plus the eigenvalue s + 2sn − n² of (S⁺S⁻ + S⁻S⁺)/2 equals s(s + 1), independently of the boson number n. -/
theorem spin_squared_eigenvalue_eq_s_mul_s_add_one (s n : ℝ) (hs : 0 < s) (hn : 0 < n) :
    (s - n) ^ 2 + s + 2 * s * n - n ^ 2 = s * (s + 1) := by
  ring

end SpinCommutatorAndSpinLengthIn
